import Mathlib

/-!
# Ambipolar diffusion and particle balance in a positive column

The positive column of a direct-current discharge in a long tube is a steady, weakly ionised, quasineutral plasma of electrons and singly charged positive ions, moving by drift and diffusion. Here ue and ui are the electron and ion mobilities, te is the electron temperature and tg the common gas and ion temperature, both uniform and in volts. The Einstein relations give the diffusion coefficients ue·te and ui·tg. The plasma density is nn, and g is its radial derivative d(nn)/dr. Equal radial fluxes of electrons and ions require the radial field Eᵣ = −(ue·te − ui·tg)/(ue + ui)·g/nn. The ambipolar diffusion coefficient is Dₐ = ue·ui·(te + tg)/(ue + ui). The ionisation rate coefficient is taken as K = K₀·exp(−w/te), with constant K₀ and ionisation energy w in volts. Balancing ionisation against diffusion to the wall fixes K/(te + tg).
-/

open Real

namespace AmbipolarDiffusionAndParticleBalanceIn

/-- In the radial field Eᵣ, the ion drift flux ui·nn·Eᵣ and the ion diffusion flux −ui·tg·g add up to the ambipolar flux −Dₐ·g. -/
theorem ion_flux_eq_ambipolar_flux (ue ui te tg nn g : ℝ) (hue : 0 < ue) (hui : 0 < ui) (hte : 0 < te) (htg : 0 < tg)
    (hnn : 0 < nn) :
    ui * nn * ((-(ue * te - ui * tg)) / (ue + ui) * g / nn) - ui * tg * g = (-ue) * ui * (te + tg) / (ue + ui) * g := by
  field_simp
  ring

/-- In the radial field Eᵣ, the electron drift flux −ue·nn·Eᵣ and the electron diffusion flux −ue·te·g add up to the ambipolar flux −Dₐ·g. -/
theorem electron_flux_eq_ambipolar_flux (ue ui te tg nn g : ℝ) (hue : 0 < ue) (hui : 0 < ui) (hte : 0 < te) (htg : 0 < tg)
    (hnn : 0 < nn) :
    (-ue) * nn * ((-(ue * te - ui * tg)) / (ue + ui) * g / nn) - ue * te * g = (-ue) * ui * (te + tg) / (ue + ui) * g := by
  field_simp
  ring

/-- The logarithmic derivative of exp(−w/te)/(te + tg), the particle-balance ratio K/(te + tg) without its constant factor K₀, with respect to the electron temperature te is w/te² − 1/(te + tg). -/
theorem log_deriv_of_particle_balance_ratio (te tg w : ℝ) (hte : 0 < te) (htg : 0 < tg) (hw : 0 < w) :
    deriv (fun te ↦ log (exp ((-w) / te) / (te + tg))) te = w / te ^ 2 - 1 / (te + tg) := by
  have hder : HasDerivAt (fun te ↦ log (exp ((-w) / te) / (te + tg))) _ te :=
    (((hasDerivAt_const _ (-w)).fun_div (hasDerivAt_id' _) (by positivity)).exp.fun_div ((hasDerivAt_id' _).add_const tg) (by positivity)).log (by positivity)
  rw [hder.deriv]
  field_simp
  ring

/-- The coefficient (ue·te − ui·tg)/(ue + ui), which multiplies −g/nn in the radial field, equals the electron temperature te minus ui·(te + tg)/(ue + ui). -/
theorem radial_field_coefficient_eq_electron_temperature_sub_correction (ue ui te tg : ℝ) (hue : 0 < ue) (hui : 0 < ui) (hte : 0 < te) (htg : 0 < tg) :
    (ue * te - ui * tg) / (ue + ui) = te - ui * (te + tg) / (ue + ui) := by
  field_simp
  ring

end AmbipolarDiffusionAndParticleBalanceIn
